import Mathlib

/-!
# Vidberg–Serene continued fraction and a Lorentzian gap function

The Vidberg–Serene continued fraction p1/(1 + p2(z − z1)/(1 + p3(z − z2)/(1 + …))) continues data from Matsubara points to real frequencies. Here z is the frequency, z1, z2, z3 are the first data points, and p1, …, p4 are the coefficients. A2, A3, A4 and B2, B3, B4 obey the recurrence Xₘ₊₁ = Xₘ + pₘ₊₁(z − zₘ)Xₘ₋₁, with A₀ = 0, A₁ = p1, B₀ = B₁ = 1.

The model gap function is f1 = GW²/(W² − z²), with amplitude G and Einstein energy W (ħ = 1). Its value at z1 is the first coefficient b1, and f2 = (b1 − f1)/((z − z1)f1) is the second function of the recursion generating the coefficients.

Although Matsubara points are imaginary, the theorems take z, the data points, p1, …, p4, G and W as positive reals, with all denominators nonzero.
-/

open Real

namespace VidbergSereneContinuedFractionAndA

/-- The three-point continued fraction equals the ratio A3/B3 given by the three-term recurrence. -/
theorem three_point_fraction_eq_recurrence_ratio (z z1 z2 p1 p2 p3 A2 A3 B2 B3 : ℝ) (hz : 0 < z) (hz1 : 0 < z1) (hz2 : 0 < z2)
    (hp1 : 0 < p1) (hp2 : 0 < p2) (hp3 : 0 < p3) (hne : B3 ≠ 0)
    (hne1 : 1 + p2 * (z - z1) / (1 + p3 * (z - z2)) ≠ 0) (hne2 : 1 + p3 * (z - z2) ≠ 0)
    (eA2 : A2 = p1) (eA3 : A3 = A2 + p3 * (z - z2) * p1) (eB2 : B2 = 1 + p2 * (z - z1))
    (eB3 : B3 = B2 + p3 * (z - z2)) :
    A3 / B3 = p1 / (1 + p2 * (z - z1) / (1 + p3 * (z - z2))) := by
  subst eB3 eB2 eA3 eA2
  grind

/-- The four-point continued fraction equals the ratio A4/B4 given by the three-term recurrence. -/
theorem four_point_fraction_eq_recurrence_ratio (z z1 z2 z3 p1 p2 p3 p4 A2 A3 A4 B2 B3 B4 : ℝ) (hz : 0 < z) (hz1 : 0 < z1) (hz2 : 0 < z2)
    (hz3 : 0 < z3) (hp1 : 0 < p1) (hp2 : 0 < p2) (hp3 : 0 < p3) (hp4 : 0 < p4) (hne : B4 ≠ 0)
    (hne1 : 1 + p2 * (z - z1) / (1 + p3 * (z - z2) / (1 + p4 * (z - z3))) ≠ 0)
    (hne2 : 1 + p3 * (z - z2) / (1 + p4 * (z - z3)) ≠ 0) (hne3 : 1 + p4 * (z - z3) ≠ 0)
    (eA2 : A2 = p1) (eA3 : A3 = A2 + p3 * (z - z2) * p1) (eA4 : A4 = A3 + p4 * (z - z3) * A2)
    (eB2 : B2 = 1 + p2 * (z - z1)) (eB3 : B3 = B2 + p3 * (z - z2))
    (eB4 : B4 = B3 + p4 * (z - z3) * B2) :
    A4 / B4 = p1 / (1 + p2 * (z - z1) / (1 + p3 * (z - z2) / (1 + p4 * (z - z3)))) := by
  subst eB4 eB3 eB2 eA4 eA3 eA2
  grind

/-- For the gap function GW²/(W² − z²), the second function of the coefficient recursion is linear in z: f2 = −(z + z1)/(W² − z1²). -/
theorem second_recursion_function_of_lorentzian_gap (z z1 W G b1 f1 f2 : ℝ) (hz : 0 < z) (hz1 : 0 < z1) (hW : 0 < W) (hG : 0 < G)
    (hne : W ^ 2 - z1 ^ 2 ≠ 0) (hne1 : W ^ 2 - z ^ 2 ≠ 0) (hne2 : (z - z1) * f1 ≠ 0)
    (eb1 : b1 = G * W ^ 2 / (W ^ 2 - z1 ^ 2)) (ef1 : f1 = G * W ^ 2 / (W ^ 2 - z ^ 2))
    (ef2 : f2 = (b1 - f1) / ((z - z1) * f1)) :
    f2 = (-(z + z1)) / (W ^ 2 - z1 ^ 2) := by
  subst ef2 ef1 eb1
  grind

/-- The recurrence gives the four-point numerator A4 = p1[1 + p3(z − z2) + p4(z − z3)]. -/
theorem four_point_numerator_closed_form (z z2 z3 p1 p3 p4 A2 A3 A4 : ℝ) (hz : 0 < z) (hz2 : 0 < z2) (hz3 : 0 < z3) (hp1 : 0 < p1)
    (hp3 : 0 < p3) (hp4 : 0 < p4) (eA2 : A2 = p1) (eA3 : A3 = A2 + p3 * (z - z2) * p1)
    (eA4 : A4 = A3 + p4 * (z - z3) * A2) :
    A4 = p1 * (1 + p3 * (z - z2) + p4 * (z - z3)) := by
  subst eA4 eA3 eA2
  ring

/-- The recurrence gives the four-point denominator B4 = A4/p1 + p2(z − z1)[1 + p4(z − z3)]. -/
theorem four_point_denominator_in_terms_of_numerator (z z1 z2 z3 p1 p2 p3 p4 A2 A3 A4 B2 B3 B4 : ℝ) (hz : 0 < z) (hz1 : 0 < z1) (hz2 : 0 < z2)
    (hz3 : 0 < z3) (hp1 : 0 < p1) (hp2 : 0 < p2) (hp3 : 0 < p3) (hp4 : 0 < p4)
    (eA2 : A2 = p1) (eA3 : A3 = A2 + p3 * (z - z2) * p1) (eA4 : A4 = A3 + p4 * (z - z3) * A2)
    (eB2 : B2 = 1 + p2 * (z - z1)) (eB3 : B3 = B2 + p3 * (z - z2))
    (eB4 : B4 = B3 + p4 * (z - z3) * B2) :
    B4 = A4 / p1 + p2 * (z - z1) * (1 + p4 * (z - z3)) := by
  subst eB4 eB3 eB2 eA4 eA3 eA2
  field_simp
  ring

end VidbergSereneContinuedFractionAndA
